import Mathlib

/-!
# Derivatives of the potential of a gas in which HCl and H₂ attack silica

An ideal gas at fixed temperature and volume stands over excess silica, with reservoirs of HCl and H₂. Silica dissolves by SiO₂ + n HCl + (4−n) H₂ ⇌ SiClₙH₄₋ₙ + 2 H₂O, where n counts the chlorine atoms of the sole silicon carrier. With xi silica units dissolved and b silicon atoms added from outside, the gas holds Ns = xi + b carrier molecules and Nw = 2·xi water molecules. The chemical potentials of HCl, H₂ and silica, in units of kT, are mC, mH and gs. In these units the potential is

Φ = Ns(ln Ns − 1) + Nw(ln Nw − 1) − xi·gs − n·Ns·mC − ((2−n)Ns + Nw)·mH.

Standard-state and volume constants are left out, so ln Ns and ln Nw stand for the chemical potentials of carrier and water. All six variables are assumed positive.
-/

open Real

namespace DerivativesOfThePotentialOfA

/-- At fixed b, the derivative of Φ with respect to the dissolved amount xi is ln Ns + 2 ln Nw − gs − n·mC − (4−n)·mH. This is the chemical potential of the products of silica attack minus that of the reactants. -/
theorem potential_deriv_wrt_dissolved_silica (n xi b mC mH gs : ℝ) (hn : 0 < n) (hxi : 0 < xi) (hb : 0 < b) (hmC : 0 < mC)
    (hmH : 0 < mH) (hgs : 0 < gs) :
    deriv (fun xi ↦ (xi + b) * (log (xi + b) - 1) + 2 * xi * (log (2 * xi) - 1) - xi * gs - n * (xi + b) * mC - ((2 - n) * (xi + b) + 2 * xi) * mH) xi = log (xi + b) + 2 * log (2 * xi) - gs - n * mC - (4 - n) * mH := by
  have hder : HasDerivAt (fun xi ↦ (xi + b) * (log (xi + b) - 1) + 2 * xi * (log (2 * xi) - 1) - xi * gs - n * (xi + b) * mC - ((2 - n) * (xi + b) + 2 * xi) * mH) _ xi :=
    ((((((hasDerivAt_id' _).add_const b).fun_mul ((((hasDerivAt_id' _).add_const b).log (by positivity)).sub_const 1)).fun_add (((hasDerivAt_id' _).const_mul 2).fun_mul ((((hasDerivAt_id' _).const_mul 2).log (by positivity)).sub_const 1))).fun_sub ((hasDerivAt_id' _).mul_const gs)).fun_sub ((((hasDerivAt_id' _).add_const b).const_mul n).mul_const mC)).fun_sub (((((hasDerivAt_id' _).add_const b).const_mul (2 - n)).fun_add ((hasDerivAt_id' _).const_mul 2)).mul_const mH)
  rw [hder.deriv]
  field_simp
  ring

/-- At fixed xi, the derivative of Φ with respect to the number b of added silicon atoms is ln Ns − n·mC − (2−n)·mH. This is the chemical potential of the carrier minus n times that of HCl and (2−n) times that of H₂. -/
theorem potential_deriv_wrt_added_silicon (n xi b mC mH gs : ℝ) (hn : 0 < n) (hxi : 0 < xi) (hb : 0 < b) (hmC : 0 < mC)
    (hmH : 0 < mH) (hgs : 0 < gs) :
    deriv (fun b ↦ (xi + b) * (log (xi + b) - 1) + 2 * xi * (log (2 * xi) - 1) - xi * gs - n * (xi + b) * mC - ((2 - n) * (xi + b) + 2 * xi) * mH) b = log (xi + b) - n * mC - (2 - n) * mH := by
  have hder : HasDerivAt (fun b ↦ (xi + b) * (log (xi + b) - 1) + 2 * xi * (log (2 * xi) - 1) - xi * gs - n * (xi + b) * mC - ((2 - n) * (xi + b) + 2 * xi) * mH) _ b :=
    ((((((hasDerivAt_id' _).const_add xi).fun_mul ((((hasDerivAt_id' _).const_add xi).log (by positivity)).sub_const 1)).add_const (2 * xi * (log (2 * xi) - 1))).sub_const (xi * gs)).fun_sub ((((hasDerivAt_id' _).const_add xi).const_mul n).mul_const mC)).fun_sub (((((hasDerivAt_id' _).const_add xi).const_mul (2 - n)).add_const (2 * xi)).mul_const mH)
  rw [hder.deriv]
  field_simp
  ring

end DerivativesOfThePotentialOfA
